import Mathlib

/-!
# Trough and centrifugal term of the linear E⊗e Jahn–Teller problem

Two degenerate electronic states couple linearly to a doubly degenerate harmonic vibration, with ħ = 1. The vibrational quantum ws (ω) and coupling constant ks (k) are positive energies; gs is the dimensionless coupling g = k/ω. The variable x is the dimensionless radial vibrational coordinate ρ, and jj is the vibronic angular momentum j, physically half-odd, here any positive real number. The lower adiabatic sheet has the potential ωρ²/2 − kρ, with a circular trough of radius ρ₀ = k/ω = g and depth E_JT = k²/(2ω). The pseudorotation constant is B = ω/(2ρ₀²). At strong coupling, the radial equation on this sheet, including the diagonal Born–Huang term, has the effective potential (ρ − g)²/2 + j²/(2ρ²), in units of ω and measured from the trough bottom. It is expanded in the displacement ξ = ρ − g.
-/

open Real

namespace TroughAndCentrifugalTermOfThe

/-- The lower-sheet potential ωρ²/2 − kρ equals ω(ρ − k/ω)²/2 − k²/(2ω), a parabola centred at ρ₀ = k/ω and lowered by E_JT. -/
theorem lower_sheet_potential_completed_square (x ks ws : ℝ) (hx : 0 < x) (hks : 0 < ks) (hws : 0 < ws) :
    ws * x ^ 2 / 2 - ks * x = ws * (x - ks / ws) ^ 2 / 2 - ks ^ 2 / (2 * ws) := by
  field_simp
  ring

/-- With ρ₀ = k/ω and E_JT = k²/(2ω), the pseudorotation constant ω/(2ρ₀²) equals ω²/(4E_JT). -/
theorem pseudorotation_constant_in_terms_of_jahn_teller_energy (ks ws : ℝ) (hks : 0 < ks) (hws : 0 < ws) :
    ws / (2 * (ks / ws) ^ 2) = ws ^ 2 / (4 * (ks ^ 2 / (2 * ws))) := by
  field_simp
  ring

/-- The derivative of the centrifugal term j²/(2ρ²) with respect to ρ, at the trough radius ρ = g, is −j²/g³. -/
theorem centrifugal_term_slope_at_trough (gs jj : ℝ) (hgs : 0 < gs) (hjj : 0 < jj) :
    deriv (fun x ↦ jj ^ 2 / (2 * x ^ 2)) gs = (-jj ^ 2) / gs ^ 3 := by
  have hder : HasDerivAt (fun x ↦ jj ^ 2 / (2 * x ^ 2)) _ gs :=
    (hasDerivAt_const _ (jj ^ 2)).fun_div (((hasDerivAt_id' _).fun_pow 2).const_mul 2) (by positivity)
  rw [hder.deriv]
  field_simp
  ring

/-- At the displacement ξ = j²/g³, the harmonic potential plus the linear part of the centrifugal term, ξ²/2 − j²ξ/g³, has the value −j⁴/(2g⁶), in units of ω. -/
theorem harmonic_plus_linear_term_at_displaced_centre (gs jj : ℝ) (hgs : 0 < gs) (hjj : 0 < jj) :
    (jj ^ 2 / gs ^ 3) ^ 2 / 2 - jj ^ 2 * (jj ^ 2 / gs ^ 3) / gs ^ 3 = (-jj ^ 4) / (2 * gs ^ 6) := by
  ring

end TroughAndCentrifugalTermOfThe
